import Mathlib

/-!
# Sputtered atoms: refraction at a planar barrier and the half-maximum equation of the Thompson spectrum

Atoms from a linear, isotropic collision cascade leave a target over a planar surface barrier of height Us > 0, which conserves parallel momentum and takes the energy Us from the normal motion. En is an atom's kinetic energy outside, so En + Us is its energy inside; cs is cos θ, with θ the outside angle from the surface normal. The inside angle θᵢ then obeys cos θᵢ = √((En·cs² + Us)/(En + Us)).

For a cross section dσ ∝ ε⁻ᵐ T⁻¹⁻ᵐ dT (projectile energy ε, transfer T) with m = 0, and far below the primary recoil energy, the emitted energy spectrum is proportional to x/(1 + x)³, where x = En/Us. Its maximum is 4/27, at x = 1/2, so its half-maximum points satisfy 2(1 + x)³ − 27x = 0.
-/

open Real

namespace SputteredAtomsRefractionAtAPlanar

/-- For positive En, Us and cs, the inside direction cosine cos θᵢ times its derivative with respect to the outside direction cosine cs, at fixed energy, equals En·cs/(En + Us). -/
theorem refraction_angular_jacobian (En Us cs : ℝ) (hEn : 0 < En) (hUs : 0 < Us) (hcs : 0 < cs) :
    √((En * cs ^ 2 + Us) / (En + Us)) * deriv (fun cs ↦ √((En * cs ^ 2 + Us) / (En + Us))) cs = En * cs / (En + Us) := by
  have hder : HasDerivAt (fun cs ↦ √((En * cs ^ 2 + Us) / (En + Us))) _ cs :=
    (((((hasDerivAt_id' _).fun_pow 2).const_mul En).add_const Us).div_const (En + Us)).sqrt (by positivity)
  rw [hder.deriv]
  field_simp
  ring

/-- For x > 0, the cubic 2(1 + x)³ − 27x of the half-maximum equation for m = 0 factors as (x − 2)(2x² + 10x − 1). -/
theorem half_maximum_cubic_factorization (x : ℝ) (hx : 0 < x) :
    2 * (1 + x) ^ 3 - 27 * x = (x - 2) * (2 * x ^ 2 + 10 * x - 1) := by
  ring

end SputteredAtomsRefractionAtAPlanar
